import Mathlib

/-!
# Sensitivity of the inferred wurtzite stacking energy and barrier coefficient to the nucleation barriers

A wurtzite nucleus one monolayer high forms from a liquid droplet on a GaAs wire. Its nucleation barrier is taken to be k/(Δμ − ψ). Here Δμ is the chemical potential of a GaAs pair in the droplet minus that in zinc-blende GaAs, ψ is the extra free energy of a pair in wurtzite position, and the barrier coefficient k is proportional to the square of the effective edge energy. Both ψ and k are the same at two moments, with Δμ equal to u1 and u2 and wurtzite barriers b1 and b2. Solving the two barrier equations gives ψ = (b1·u1 − b2·u2)/(b1 − b2), called fpsi, and k = b1·b2·(u2 − u1)/(b1 − b2). Each derivative is taken with respect to one barrier, with the other barrier and u1, u2 held fixed.
-/

open Real

namespace SensitivityOfTheInferredWurtziteStacking

/-- The derivative of the inferred stacking energy ψ with respect to the first wurtzite barrier is (u1 − ψ)/(b1 − b2). -/
theorem deriv_stacking_energy_wrt_first_barrier (b1 b2 u1 u2 fpsi : ℝ) (hb1 : 0 < b1) (hb2 : 0 < b2) (hu1 : 0 < u1) (hu2 : 0 < u2)
    (hne : b1 - b2 ≠ 0) (efpsi : fpsi = (b1 * u1 - b2 * u2) / (b1 - b2)) :
    deriv (fun b1 ↦ (b1 * u1 - b2 * u2) / (b1 - b2)) b1 = (u1 - fpsi) / (b1 - b2) := by
  subst efpsi
  have hder : HasDerivAt (fun b1 ↦ (b1 * u1 - b2 * u2) / (b1 - b2)) _ b1 :=
    (((hasDerivAt_id' _).mul_const u1).sub_const (b2 * u2)).fun_div ((hasDerivAt_id' _).sub_const b2) hne
  rw [hder.deriv]
  field_simp

/-- The derivative of the inferred stacking energy ψ with respect to the second wurtzite barrier is −(u2 − ψ)/(b1 − b2). -/
theorem deriv_stacking_energy_wrt_second_barrier (b1 b2 u1 u2 fpsi : ℝ) (hb1 : 0 < b1) (hb2 : 0 < b2) (hu1 : 0 < u1) (hu2 : 0 < u2)
    (hne : b1 - b2 ≠ 0) (efpsi : fpsi = (b1 * u1 - b2 * u2) / (b1 - b2)) :
    deriv (fun b2 ↦ (b1 * u1 - b2 * u2) / (b1 - b2)) b2 = (-(u2 - fpsi)) / (b1 - b2) := by
  subst efpsi
  have hder : HasDerivAt (fun b2 ↦ (b1 * u1 - b2 * u2) / (b1 - b2)) _ b2 :=
    (((hasDerivAt_id' _).mul_const u2).const_sub (b1 * u1)).fun_div ((hasDerivAt_id' _).const_sub b1) hne
  rw [hder.deriv]
  field_simp
  ring

/-- The derivative of the inferred barrier coefficient k with respect to the first wurtzite barrier is −b2·(u1 − ψ)/(b1 − b2). -/
theorem deriv_barrier_coefficient_wrt_first_barrier (b1 b2 u1 u2 fpsi : ℝ) (hb1 : 0 < b1) (hb2 : 0 < b2) (hu1 : 0 < u1) (hu2 : 0 < u2)
    (hne : b1 - b2 ≠ 0) (efpsi : fpsi = (b1 * u1 - b2 * u2) / (b1 - b2)) :
    deriv (fun b1 ↦ b1 * b2 * (u2 - u1) / (b1 - b2)) b1 = (-b2) * (u1 - fpsi) / (b1 - b2) := by
  subst efpsi
  have hder : HasDerivAt (fun b1 ↦ b1 * b2 * (u2 - u1) / (b1 - b2)) _ b1 :=
    (((hasDerivAt_id' _).mul_const b2).mul_const (u2 - u1)).fun_div ((hasDerivAt_id' _).sub_const b2) hne
  rw [hder.deriv]
  field_simp
  ring

/-- The derivative of the inferred barrier coefficient k with respect to the second wurtzite barrier is b1·(u2 − ψ)/(b1 − b2). -/
theorem deriv_barrier_coefficient_wrt_second_barrier (b1 b2 u1 u2 fpsi : ℝ) (hb1 : 0 < b1) (hb2 : 0 < b2) (hu1 : 0 < u1) (hu2 : 0 < u2)
    (hne : b1 - b2 ≠ 0) (efpsi : fpsi = (b1 * u1 - b2 * u2) / (b1 - b2)) :
    deriv (fun b2 ↦ b1 * b2 * (u2 - u1) / (b1 - b2)) b2 = b1 * (u2 - fpsi) / (b1 - b2) := by
  subst efpsi
  have hder : HasDerivAt (fun b2 ↦ b1 * b2 * (u2 - u1) / (b1 - b2)) _ b2 :=
    (((hasDerivAt_id' _).const_mul b1).mul_const (u2 - u1)).fun_div ((hasDerivAt_id' _).const_sub b1) hne
  rw [hder.deriv]
  field_simp
  ring

end SensitivityOfTheInferredWurtziteStacking
